import Mathlib

/-!
# Generation–recombination noise in a photoconductor and in phosphorus-doped silicon

The number of conduction electrons in a sample fluctuates as single electrons are generated and recombine, at rates that depend only on the present number and are linearised about the steady state. The variance of the number is then the steady generation rate times the relaxation time ts of a small deviation. Ns is the steady mean number, qs the elementary charge and tt the transit time between the electrodes, at constant voltage and drift velocity. The first theorem concerns a photoconductor with constant generation rate and recombination proportional to the electron number, so that the variance is Ns. The others concern neutral silicon with Ms phosphorus donors and no acceptors: x electrons are captured at the rate rb·x² and released at ga·(Ms − x), where rb is the capture coefficient divided by the volume and ga the ionisation rate per neutral donor.
-/

open Real

namespace GenerationRecombinationNoiseInAPhotoconductor

/-- With the variance of the electron number equal to its mean Ns, the one-sided low-frequency current noise 4·(qs/tt)²·Ns·ts equals four times the product of the elementary charge, the gain ts/tt and the mean current qs·Ns/tt. -/
theorem low_frequency_noise_eq_four_charge_gain_current (Ns ts qs tt : ℝ) (hNs : 0 < Ns) (hts : 0 < ts) (hqs : 0 < qs) (htt : 0 < tt) :
    4 * (qs / tt) ^ 2 * Ns * ts = 4 * qs * (ts / tt) * (qs * Ns / tt) := by
  ring

/-- The derivative of the capture rate minus the ionisation rate with respect to the electron number x is 2·rb·x + ga. At the steady electron number this is the relaxation rate 1/ts. -/
theorem deriv_capture_minus_ionisation_rate (ga rb x Ms : ℝ) (hga : 0 < ga) (hrb : 0 < rb) (hx : 0 < x) (hMs : 0 < Ms) :
    deriv (fun x ↦ rb * x ^ 2 - ga * (Ms - x)) x = 2 * rb * x + ga := by
  have hder : HasDerivAt (fun x ↦ rb * x ^ 2 - ga * (Ms - x)) _ x :=
    (((hasDerivAt_id' _).fun_pow 2).const_mul rb).fun_sub (((hasDerivAt_id' _).const_sub Ms).const_mul ga)
  rw [hder.deriv]
  ring

/-- With ga replaced by its value from the steady balance, rb·Ns²/(Ms − Ns), the steady capture rate divided by the relaxation rate equals Ns·(Ms − Ns)/(2·Ms − Ns). This quotient is the variance of the electron number. -/
theorem electron_number_variance_of_donor_count (rb Ms Ns : ℝ) (hrb : 0 < rb) (hMs : 0 < Ms) (hNs : 0 < Ns)
    (hne : 2 * rb * Ns + rb * Ns ^ 2 / (Ms - Ns) ≠ 0) (hne1 : Ms - Ns ≠ 0)
    (hne2 : 2 * Ms - Ns ≠ 0) :
    rb * Ns ^ 2 / (2 * rb * Ns + rb * Ns ^ 2 / (Ms - Ns)) = Ns * (Ms - Ns) / (2 * Ms - Ns) := by
  grind

end GenerationRecombinationNoiseInAPhotoconductor
